import Mathlib

/-!
# Thermal connection formula for the exchange–correlation free energy and the Debye–Hückel electron gas

The exchange–correlation free energy at temperature Ts is an integral over the electron repulsion strength λ. Scaling lengths by λ turns each system into a fully interacting one with compressed density and temperature Tp = Ts/λ². Atomic units are used, with k_B = 1.

The example is the Debye–Hückel gas: spin-unpolarised electrons of uniform density n in a neutralising background, with Maxwellian occupations, classical linear screening, and additive exchange and screening pair correlations. Its inverse screening length is κ = √(4πn/Ts). The following energies per electron are taken as given: the exchange free energy a_x = −πn/(2Ts), the exchange–correlation free energy a_xc = a_x − κ/3, and the exchange–correlation potential energy u_xc = a_x − κ/2. The quantities n, Ts and Tp are positive.
-/

open Real

namespace ThermalConnectionFormulaForTheExchange

/-- For the coupling λ = √(Ts/Tp) as a function of the scaled temperature Tp at fixed Ts, λ dλ/dTp = −Ts/(2Tp²). -/
theorem coupling_times_deriv_wrt_scaled_temperature (Ts Tp : ℝ) (hTs : 0 < Ts) (hTp : 0 < Tp) :
    √(Ts / Tp) * deriv (fun Tp ↦ √(Ts / Tp)) Tp = (-Ts) / (2 * Tp ^ 2) := by
  have hder : HasDerivAt (fun Tp ↦ √(Ts / Tp)) _ Tp :=
    ((hasDerivAt_const _ Ts).fun_div (hasDerivAt_id' _) (by positivity)).sqrt (by positivity)
  rw [hder.deriv]
  field_simp
  ring

/-- The exchange free energy per electron, −πn/(2Ts), equals −κ²/8, where κ² = 4πn/Ts. -/
theorem exchange_free_energy_eq_neg_kappa_sq_div_eight (n Ts : ℝ) (hn : 0 < n) (hTs : 0 < Ts) :
    (-π) * n / (2 * Ts) = (-(4 * π * n / Ts)) / 8 := by
  ring

/-- The Debye–Hückel expressions satisfy 2a_xc − 2Ts ∂a_xc/∂Ts − 3n ∂a_xc/∂n = u_xc. The temperature derivative is taken at fixed density and the density derivative at fixed temperature. -/
theorem debye_huckel_xc_potential_energy_from_free_energy (n Ts : ℝ) (hn : 0 < n) (hTs : 0 < Ts) :
    2 * ((-π) * n / (2 * Ts) - √(4 * π * n / Ts) / 3) - 2 * Ts * deriv (fun Ts ↦ (-π) * n / (2 * Ts) - √(4 * π * n / Ts) / 3) Ts - 3 * n * deriv (fun n ↦ (-π) * n / (2 * Ts) - √(4 * π * n / Ts) / 3) n = (-π) * n / (2 * Ts) - √(4 * π * n / Ts) / 2 := by
  have hder1 : HasDerivAt (fun Ts ↦ (-π) * n / (2 * Ts) - √(4 * π * n / Ts) / 3) _ Ts :=
    ((hasDerivAt_const _ ((-π) * n)).fun_div ((hasDerivAt_id' _).const_mul 2) (by positivity)).fun_sub ((((hasDerivAt_const _ (4 * π * n)).fun_div (hasDerivAt_id' _) (by positivity)).sqrt (by positivity)).div_const 3)
  have hder2 : HasDerivAt (fun n ↦ (-π) * n / (2 * Ts) - √(4 * π * n / Ts) / 3) _ n :=
    (((hasDerivAt_id' _).const_mul (-π)).div_const (2 * Ts)).fun_sub (((((hasDerivAt_id' _).const_mul (4 * π)).div_const Ts).sqrt (by positivity)).div_const 3)
  rw [hder1.deriv, hder2.deriv]
  grind

end ThermalConnectionFormulaForTheExchange
